import Mathlib

/-!
# Current flow into a perfect contact of finite length on a conducting layer

A uniform, isotropic, ohmic layer of thickness t carries current into a perfect top contact of length L held at potential zero. All other faces are insulating, and the potential obeys Laplace's equation in two dimensions. The coordinate x runs along the layer from the contact's upstream edge and y is the depth, both in units of t, so the bottom face is y = 1.

The map ζ = exp(π(x + iy)) takes the layer to the upper half plane, and u = √((1 − ζ)/(1 − pζ)), with p = exp(−πL/t), takes that to a quadrant. The variable s is ζ on the real axis; s = 0 corresponds to far upstream. Under the contact, the slowest decaying mode of the potential is sin(πy/2)·exp(−πx/2).
-/

open Real

namespace CurrentFlowIntoAPerfectContact

/-- For p > 0, the derivative of the map u = √((1 − s)/(1 − ps)) with respect to s at the far upstream point s = 0 is −(1 − p)/2. -/
theorem quadrant_map_slope_far_upstream (p : ℝ) (hp : 0 < p) (hne : 1 - p * 0 ≠ 0) :
    deriv (fun s ↦ √((1 - s) / (1 - p * s))) 0 = (-(1 - p)) / 2 := by
  have hder : HasDerivAt (fun s ↦ √((1 - s) / (1 - p * s))) _ 0 :=
    (((hasDerivAt_id' _).const_sub 1).fun_div (((hasDerivAt_id' _).const_mul p).const_sub 1) (by positivity)).sqrt (by positivity)
  rw [hder.deriv]
  simp
  ring

/-- For every x, the derivative of the mode sin(πy/2)·exp(−πx/2) with respect to the depth y vanishes at y = 1, which is the condition for an insulating bottom face. -/
theorem contact_mode_depth_derivative_zero_at_bottom (x : ℝ) :
    deriv (fun y ↦ sin (π * y / 2) * exp ((-π) * x / 2)) 1 = 0 := by
  have hder : HasDerivAt (fun y ↦ sin (π * y / 2) * exp ((-π) * x / 2)) _ 1 :=
    (((hasDerivAt_id' _).const_mul π).div_const 2).sin.mul_const (exp ((-π) * x / 2))
  rw [hder.deriv]
  norm_num

end CurrentFlowIntoAPerfectContact
